import Mathlib

/-!
# Two-orbital donor–acceptor mixing beyond the weak-mixing limit

A filled donor orbital n (energy e1) mixes with an empty acceptor orbital σ* (energy e1+gp, gp>0), as in SF₂···OH₂. Both are real and normalised, with overlap s>0 and matrix element hh of a one-electron operator that stays fixed as charge moves. The coupling β=hh−e1·s is negative, and g=−β/gp is the mixing parameter. The acceptor orthogonalised to n lies D=(gp−2sβ)/(1−s²) above e1 and couples to n by b=β/√(1−s²). The mixed levels are separated by W=√(D²+4b²). Two electrons in the lower level change the energy by E=D−W and put q=1−D/W electrons into the orthogonalised acceptor. The variable u multiplies s², s·g and g² at fixed gp, so derivatives at u=0 give the terms of second order in s and g. In the last theorem, s and hh instead belong to two filled orbitals, each of energy e1.
-/

open Real

namespace TwoOrbitalDonorAcceptorMixingBeyond

/-- The diagonal element of the orthogonalised acceptor (σ* − s·n)/√(1 − s²), counted from the donor energy e1, equals D = (gp − 2sβ)/(1 − s²). -/
theorem orthogonalised_acceptor_energy_above_donor (s e1 hh gp : ℝ) (hs : 0 < s) (hne : 1 - s ^ 2 ≠ 0) :
    (e1 + gp - 2 * s * hh + s ^ 2 * e1) / (1 - s ^ 2) - e1 = (gp - 2 * s * (hh - e1 * s)) / (1 - s ^ 2) := by
  field_simp
  ring

/-- The squared level separation D² + 4b², multiplied by (1 − s²)²/gp² and written in terms of s and g, simplifies to 1 + 4sg + 4g². -/
theorem scaled_squared_level_separation (s g : ℝ) (hs : 0 < s) (hg : 0 < g) :
    (1 + 2 * s * g) ^ 2 + 4 * g ^ 2 * (1 - s ^ 2) = 1 + 4 * s * g + 4 * g ^ 2 := by
  ring

/-- The derivative of W/gp with respect to u at u = 0 is (s + g)² + g². This is the first relative correction of the mixed-level separation to the gap gp. -/
theorem first_correction_to_level_separation (s g : ℝ) (hs : 0 < s) (hg : 0 < g) (hne : 1 - s ^ 2 * 0 ≠ 0) :
    deriv (fun u ↦ √(1 + 4 * s * g * u + 4 * g ^ 2 * u) / (1 - s ^ 2 * u)) 0 = (s + g) ^ 2 + g ^ 2 := by
  have hder : HasDerivAt (fun u ↦ √(1 + 4 * s * g * u + 4 * g ^ 2 * u) / (1 - s ^ 2 * u)) _ 0 :=
    (((((hasDerivAt_id' _).const_mul (4 * s * g)).const_add 1).fun_add ((hasDerivAt_id' _).const_mul (4 * g ^ 2))).sqrt (by positivity)).fun_div (((hasDerivAt_id' _).const_mul (s ^ 2)).const_sub 1) (by positivity)
  rw [hder.deriv]
  simp
  ring

/-- The derivative of E/gp = (D − W)/gp with respect to u at u = 0 is −2g², the weak-mixing energy change in units of the gap. -/
theorem leading_order_energy_change (s g : ℝ) (hs : 0 < s) (hg : 0 < g) (hne : 1 - s ^ 2 * 0 ≠ 0) :
    deriv (fun u ↦ (1 + 2 * s * g * u) / (1 - s ^ 2 * u) - √(1 + 4 * s * g * u + 4 * g ^ 2 * u) / (1 - s ^ 2 * u)) 0 = (-2) * g ^ 2 := by
  have hder : HasDerivAt (fun u ↦ (1 + 2 * s * g * u) / (1 - s ^ 2 * u) - √(1 + 4 * s * g * u + 4 * g ^ 2 * u) / (1 - s ^ 2 * u)) _ 0 :=
    ((((hasDerivAt_id' _).const_mul (2 * s * g)).const_add 1).fun_div (((hasDerivAt_id' _).const_mul (s ^ 2)).const_sub 1) (by positivity)).fun_sub ((((((hasDerivAt_id' _).const_mul (4 * s * g)).const_add 1).fun_add ((hasDerivAt_id' _).const_mul (4 * g ^ 2))).sqrt (by positivity)).fun_div (((hasDerivAt_id' _).const_mul (s ^ 2)).const_sub 1) (by positivity))
  rw [hder.deriv]
  simp
  ring

/-- The derivative of the population q = 1 − D/W of the orthogonalised acceptor with respect to u at u = 0 is 2g², the weak-mixing number of electrons transferred. -/
theorem leading_order_charge_transfer (s g : ℝ) (hs : 0 < s) (hg : 0 < g)
    (hne : √(1 + 4 * s * g * 0 + 4 * g ^ 2 * 0) / (1 - s ^ 2 * 0) ≠ 0)
    (hne1 : 1 - s ^ 2 * 0 ≠ 0) :
    deriv (fun u ↦ 1 - (1 + 2 * s * g * u) / (1 - s ^ 2 * u) / (√(1 + 4 * s * g * u + 4 * g ^ 2 * u) / (1 - s ^ 2 * u))) 0 = 2 * g ^ 2 := by
  have hder : HasDerivAt (fun u ↦ 1 - (1 + 2 * s * g * u) / (1 - s ^ 2 * u) / (√(1 + 4 * s * g * u + 4 * g ^ 2 * u) / (1 - s ^ 2 * u))) _ 0 :=
    (((((hasDerivAt_id' _).const_mul (2 * s * g)).const_add 1).fun_div (((hasDerivAt_id' _).const_mul (s ^ 2)).const_sub 1) (by positivity)).fun_div ((((((hasDerivAt_id' _).const_mul (4 * s * g)).const_add 1).fun_add ((hasDerivAt_id' _).const_mul (4 * g ^ 2))).sqrt (by positivity)).fun_div (((hasDerivAt_id' _).const_mul (s ^ 2)).const_sub 1) (by positivity)) (by positivity)).const_sub 1
  rw [hder.deriv]
  simp
  ring

/-- For two filled orbitals of equal energy e1, putting two electrons in each of the mixed levels (e1 + hh)/(1 + s) and (e1 − hh)/(1 − s) changes the energy from 4·e1 by −4s(hh − e1·s)/(1 − s²). -/
theorem energy_change_of_two_filled_orbitals (s e1 hh : ℝ) (hs : 0 < s) (hne : 1 - s ≠ 0) (hne1 : 1 - s ^ 2 ≠ 0) :
    2 * (e1 + hh) / (1 + s) + 2 * (e1 - hh) / (1 - s) - 4 * e1 = (-4) * s * (hh - e1 * s) / (1 - s ^ 2) := by
  field_simp
  ring

end TwoOrbitalDonorAcceptorMixingBeyond
